import Mathlib

/-!
# Dissolution time of a disc-shaped gas void and its sensitivity to radii, gap and pressure

A disc-shaped gas void between rigid, impermeable, parallel walls dissolves into the surrounding liquid by quasi-steady radial diffusion (diffusivity D) to a fixed rim. The gas is ideal and isothermal, Henry's law (solubility K) holds at the void edge, and the liquid pressure is constant.

Here r is the radial coordinate, a the void radius (the initial one in the dissolution time), bb the rim radius and yh the gap between the walls. Further, yg = γ cos θ is surface tension times the cosine of the contact angle, yl the liquid pressure, ys the saturation pressure at the rim and yp the gas pressure. Neglecting in-plane curvature, the Young–Laplace law gives yp = yl + 2·yg/yh.

With s = ys/yp and Λ = 2 log(bb/a) + 1, the model's dissolution time is a²Λ/[4DK(1 − s)]. The sensitivity of f to q means (q/f)·∂f/∂q.
-/

open Real

namespace DissolutionTimeOfADiscShaped

/-- For the normalized concentration profile log(bb/r)/log(bb/a), the slope in r times −2πr, which is the outflow per unit gap, diffusivity and edge-to-rim concentration excess, equals 2π/log(bb/a) at every r > 0. -/
theorem log_profile_outflow_independent_of_radial_coordinate (r a bb : ℝ) (hr : 0 < r) (ha : 0 < a) (hbb : 0 < bb) (hne : log (bb / a) ≠ 0) :
    (-2) * π * r * deriv (fun r ↦ log (bb / r) / log (bb / a)) r = 2 * π / log (bb / a) := by
  have hder : HasDerivAt (fun r ↦ log (bb / r) / log (bb / a)) _ r :=
    (((hasDerivAt_const _ bb).fun_div (hasDerivAt_id' _) (by positivity)).log (by positivity)).div_const (log (bb / a))
  rw [hder.deriv]
  field_simp
  ring

/-- The derivative of a²(2 log(bb/a) + 1)/4 with respect to the void radius a is a·log(bb/a), the integrand of the dissolution time up to a constant factor. -/
theorem antiderivative_for_dissolution_time (a bb : ℝ) (ha : 0 < a) (hbb : 0 < bb) :
    deriv (fun a ↦ a ^ 2 * (2 * log (bb / a) + 1) / 4) a = a * log (bb / a) := by
  have hder : HasDerivAt (fun a ↦ a ^ 2 * (2 * log (bb / a) + 1) / 4) _ a :=
    (((hasDerivAt_id' _).fun_pow 2).fun_mul (((((hasDerivAt_const _ bb).fun_div (hasDerivAt_id' _) (by positivity)).log (by positivity)).const_mul 2).add_const 1)).div_const 4
  rw [hder.deriv]
  field_simp
  ring

/-- The geometric factor a²Λ of the dissolution time has sensitivity 2 − 2/Λ to the initial void radius a, at fixed rim radius. -/
theorem geometric_factor_sensitivity_to_initial_radius (a bb : ℝ) (ha : 0 < a) (hbb : 0 < bb) (hne : a ^ 2 * (2 * log (bb / a) + 1) ≠ 0)
    (hne1 : 2 * log (bb / a) + 1 ≠ 0) :
    a * deriv (fun a ↦ a ^ 2 * (2 * log (bb / a) + 1)) a / (a ^ 2 * (2 * log (bb / a) + 1)) = 2 - 2 / (2 * log (bb / a) + 1) := by
  have hder : HasDerivAt (fun a ↦ a ^ 2 * (2 * log (bb / a) + 1)) _ a :=
    ((hasDerivAt_id' _).fun_pow 2).fun_mul (((((hasDerivAt_const _ bb).fun_div (hasDerivAt_id' _) (by positivity)).log (by positivity)).const_mul 2).add_const 1)
  rw [hder.deriv]
  field_simp
  ring

/-- The geometric factor a²Λ of the dissolution time has sensitivity 2/Λ to the rim radius bb, at fixed initial void radius. -/
theorem geometric_factor_sensitivity_to_rim_radius (a bb : ℝ) (ha : 0 < a) (hbb : 0 < bb) (hne : a ^ 2 * (2 * log (bb / a) + 1) ≠ 0)
    (hne1 : 2 * log (bb / a) + 1 ≠ 0) :
    bb * deriv (fun bb ↦ a ^ 2 * (2 * log (bb / a) + 1)) bb / (a ^ 2 * (2 * log (bb / a) + 1)) = 2 / (2 * log (bb / a) + 1) := by
  have hder : HasDerivAt (fun bb ↦ a ^ 2 * (2 * log (bb / a) + 1)) _ bb :=
    (((((hasDerivAt_id' _).div_const a).log (by positivity)).const_mul 2).add_const 1).const_mul (a ^ 2)
  rw [hder.deriv]
  field_simp

/-- With capillary pressure p_c = 2·yg/yh and gas pressure yl + p_c, the factor 1/(1 − s) of the dissolution time has sensitivity [p_c/(yl + p_c)]·s/(1 − s) to the gap yh, at fixed yl, yg and ys. -/
theorem saturation_factor_sensitivity_to_gap (ys yl yg yh : ℝ) (hys : 0 < ys) (hyl : 0 < yl) (hyg : 0 < yg) (hyh : 0 < yh)
    (hne : 1 - ys / (yl + 2 * yg / yh) ≠ 0) :
    yh * deriv (fun yh ↦ 1 / (1 - ys / (yl + 2 * yg / yh))) yh * (1 - ys / (yl + 2 * yg / yh)) = 2 * yg / yh / (yl + 2 * yg / yh) * (ys / (yl + 2 * yg / yh)) / (1 - ys / (yl + 2 * yg / yh)) := by
  have hder : HasDerivAt (fun yh ↦ 1 / (1 - ys / (yl + 2 * yg / yh))) _ yh :=
    (hasDerivAt_const _ 1).fun_div (((hasDerivAt_const _ ys).fun_div (((hasDerivAt_const _ (2 * yg)).fun_div (hasDerivAt_id' _) (by positivity)).const_add yl) (by positivity)).const_sub 1) hne
  rw [hder.deriv]
  field_simp
  ring

/-- The factor 1/(1 − s) of the dissolution time has sensitivity −s/(1 − s) to the gas pressure yp, at fixed saturation pressure ys. -/
theorem saturation_factor_sensitivity_to_gas_pressure (yp ys : ℝ) (hyp : 0 < yp) (hys : 0 < ys) (hne : 1 - ys / yp ≠ 0) :
    yp * deriv (fun yp ↦ 1 / (1 - ys / yp)) yp * (1 - ys / yp) = (-(ys / yp)) / (1 - ys / yp) := by
  have hder : HasDerivAt (fun yp ↦ 1 / (1 - ys / yp)) _ yp :=
    (hasDerivAt_const _ 1).fun_div (((hasDerivAt_const _ ys).fun_div (hasDerivAt_id' _) (by positivity)).const_sub 1) hne
  rw [hder.deriv]
  field_simp
  ring

end DissolutionTimeOfADiscShaped
